import Mathlib

/-!
# Sensitivity of crack velocity to fracture energy and bond density

A crack in a glass film runs at steady velocity v under the energy release rate Gs, the energy released per unit area of crack advance. Bonds break and re-form over a symmetric barrier at Boltzmann rates of equal, constant prefactor. This gives v = 2 v_a sinh x with x = (Gs − Ws)/bs. Here Ws is the equilibrium fracture energy, and v_a is the common forward and backward velocity at Gs = Ws. The energy scale is bs = 2NkT, with N the number of bonds per unit crack area, k Boltzmann's constant and T the temperature. The theorems give logarithmic derivatives of the factor sinh x, which are coefficients in the first-order propagation of errors between v and the parameters Ws and N at fixed Gs and T. They assume positive Gs, Ws and bs, and nonzero sinh x and bs·tanh x, that is, Gs ≠ Ws.
-/

open Real

namespace SensitivityOfCrackVelocityToFracture

/-- At fixed Gs and bs, the derivative of the velocity factor sinh x with respect to the equilibrium fracture energy Ws, divided by sinh x, equals −1/(bs tanh x), where x = (Gs − Ws)/bs. -/
theorem log_derivative_of_sinh_factor_in_fracture_energy (Gs Ws bs : ℝ) (hGs : 0 < Gs) (hWs : 0 < Ws) (hbs : 0 < bs)
    (hne : sinh ((Gs - Ws) / bs) ≠ 0) (hne1 : bs * tanh ((Gs - Ws) / bs) ≠ 0) :
    deriv (fun Ws ↦ sinh ((Gs - Ws) / bs)) Ws / sinh ((Gs - Ws) / bs) = (-1) / (bs * tanh ((Gs - Ws) / bs)) := by
  have hder : HasDerivAt (fun Ws ↦ sinh ((Gs - Ws) / bs)) _ Ws :=
    (((hasDerivAt_id' _).const_sub Gs).div_const bs).sinh
  rw [hder.deriv]
  rw [Real.tanh_eq_sinh_div_cosh]
  field_simp

/-- At fixed Gs and Ws, the derivative of the velocity factor sinh x with respect to the energy scale bs, multiplied by bs and divided by sinh x, equals −x/tanh x, where x = (Gs − Ws)/bs. -/
theorem relative_sensitivity_of_sinh_factor_to_energy_scale (Gs Ws bs : ℝ) (hGs : 0 < Gs) (hWs : 0 < Ws) (hbs : 0 < bs)
    (hne : sinh ((Gs - Ws) / bs) ≠ 0) (hne1 : bs * tanh ((Gs - Ws) / bs) ≠ 0) :
    bs * deriv (fun bs ↦ sinh ((Gs - Ws) / bs)) bs / sinh ((Gs - Ws) / bs) = (-(Gs - Ws)) / (bs * tanh ((Gs - Ws) / bs)) := by
  have hder : HasDerivAt (fun bs ↦ sinh ((Gs - Ws) / bs)) _ bs :=
    ((hasDerivAt_const _ (Gs - Ws)).fun_div (hasDerivAt_id' _) (by positivity)).sinh
  rw [hder.deriv]
  simp only [Real.sinh_eq, Real.cosh_eq, Real.tanh_eq_sinh_div_cosh]
  field_simp
  ring

end SensitivityOfCrackVelocityToFracture
